import Mathlib

/-!
# Bohart–Adams solution for boron trichloride uptake in a packed bed

A gas carries BCl₃ in plug flow, without axial dispersion, into a fresh resin bed. Uptake is irreversible, with a rate proportional to gas concentration and unused capacity. Conditions are uniform and constant, as is the inlet concentration cs.

At distance z from the inlet and time t since BCl₃ first entered, cz is its gas concentration and qz the bound amount per bed volume. The capacity per bed volume is qs, the rate constant ks, the superficial velocity us and the gas-filled fraction of the bed volume ev. The time since the gas reached z is tl = t − ev·z/us.

The scaled variables are X = ks·qs·z/us (distance), T = ks·cs·tl (time), C = cz/cs (gas concentration) and S = 1 − qz/qs (free fraction of the capacity). The denominator of the solution is w = exp T + exp X − 1, written wd in unscaled variables.
-/

open Real

namespace BohartAdamsSolutionForBoronTrichloride

/-- The derivative of ln w with respect to the scaled time T, at fixed X, is the scaled gas concentration C = exp T / w. -/
theorem deriv_log_w_time_eq_gas_concentration (X T w C : ℝ) (hX : 0 < X) (hT : 0 < T) (hne : w ≠ 0) (ew : w = exp T + exp X - 1)
    (eC : C = exp T / w) :
    deriv (fun T ↦ log (exp T + exp X - 1)) T = C := by
  subst eC ew
  have hder : HasDerivAt (fun T ↦ log (exp T + exp X - 1)) _ T :=
    (((hasDerivAt_id' _).exp.add_const (exp X)).sub_const 1).log (by positivity)
  rw [hder.deriv]
  ring

/-- The derivative of ln w with respect to the scaled distance X, at fixed T, is the free fraction of the capacity S = exp X / w. -/
theorem deriv_log_w_distance_eq_free_capacity (X T w S : ℝ) (hX : 0 < X) (hT : 0 < T) (hne : w ≠ 0) (ew : w = exp T + exp X - 1)
    (eS : S = exp X / w) :
    deriv (fun X ↦ log (exp T + exp X - 1)) X = S := by
  subst eS ew
  have hder : HasDerivAt (fun X ↦ log (exp T + exp X - 1)) _ X :=
    (((hasDerivAt_id' _).exp.const_add (exp T)).sub_const 1).log (by positivity)
  rw [hder.deriv]
  ring

/-- The scaled gas concentration C = exp T / w satisfies the scaled gas balance: its derivative with respect to X, at fixed T, is −C·S. -/
theorem gas_concentration_satisfies_scaled_balance (X T w C S : ℝ) (hX : 0 < X) (hT : 0 < T) (hne : w ≠ 0) (hne1 : exp T + exp X - 1 ≠ 0)
    (ew : w = exp T + exp X - 1) (eC : C = exp T / w) (eS : S = exp X / w) :
    deriv (fun X ↦ exp T / (exp T + exp X - 1)) X = (-C) * S := by
  subst eS eC ew
  have hder : HasDerivAt (fun X ↦ exp T / (exp T + exp X - 1)) _ X :=
    (hasDerivAt_const _ (exp T)).fun_div (((hasDerivAt_id' _).exp.const_add (exp T)).sub_const 1) hne1
  rw [hder.deriv]
  field_simp
  ring

/-- The free fraction of the capacity S = exp X / w satisfies the scaled rate law: its derivative with respect to T, at fixed X, is −C·S. -/
theorem free_capacity_satisfies_scaled_rate_law (X T w C S : ℝ) (hX : 0 < X) (hT : 0 < T) (hne : w ≠ 0) (hne1 : exp T + exp X - 1 ≠ 0)
    (ew : w = exp T + exp X - 1) (eC : C = exp T / w) (eS : S = exp X / w) :
    deriv (fun T ↦ exp X / (exp T + exp X - 1)) T = (-C) * S := by
  subst eS eC ew
  have hder : HasDerivAt (fun T ↦ exp X / (exp T + exp X - 1)) _ T :=
    (hasDerivAt_const _ (exp X)).fun_div (((hasDerivAt_id' _).exp.add_const (exp X)).sub_const 1) hne1
  rw [hder.deriv]
  field_simp
  ring

/-- At the inlet, X = 0, the formula for the scaled gas concentration gives 1 at every scaled time T > 0. -/
theorem gas_concentration_at_inlet (T : ℝ) (hT : 0 < T) (hne : exp T + exp 0 - 1 ≠ 0) :
    exp T / (exp T + exp 0 - 1) = 1 := by
  norm_num

/-- At the moment the gas arrives, T = 0, the formula for the free fraction of the capacity gives 1 at every scaled distance X > 0. -/
theorem free_capacity_at_gas_arrival (X : ℝ) (hX : 0 < X) (hne : exp 0 + exp X - 1 ≠ 0) :
    exp X / (exp 0 + exp X - 1) = 1 := by
  norm_num

/-- At a fixed place in the bed, the derivative of the scaled gas concentration C with respect to the scaled time T is C·(1 − C). -/
theorem breakthrough_curve_logistic_slope (X T w C : ℝ) (hX : 0 < X) (hT : 0 < T) (hne : w ≠ 0) (hne1 : exp T + exp X - 1 ≠ 0)
    (ew : w = exp T + exp X - 1) (eC : C = exp T / w) :
    deriv (fun T ↦ exp T / (exp T + exp X - 1)) T = C * (1 - C) := by
  subst eC ew
  have hder : HasDerivAt (fun T ↦ exp T / (exp T + exp X - 1)) _ T :=
    (hasDerivAt_id' _).exp.fun_div (((hasDerivAt_id' _).exp.add_const (exp X)).sub_const 1) hne1
  rw [hder.deriv]
  field_simp

/-- The scaled gas concentration C differs from the travelling profile 1/(1 + exp(X − T)) by exp(−T) / ((1 + exp(X − T) − exp(−T))·(1 + exp(X − T))). -/
theorem gas_profile_minus_travelling_profile (X T w C : ℝ) (hX : 0 < X) (hT : 0 < T) (hne : w ≠ 0)
    (hne1 : (1 + exp (X - T) - exp (-T)) * (1 + exp (X - T)) ≠ 0)
    (ew : w = exp T + exp X - 1) (eC : C = exp T / w) :
    C - 1 / (1 + exp (X - T)) = exp (-T) / ((1 + exp (X - T) - exp (-T)) * (1 + exp (X - T))) := by
  subst eC ew
  simp only [Real.exp_add, Real.exp_sub, Real.exp_neg]
  field_simp
  ring

/-- In unscaled variables, the formula for the bound amount qz satisfies the uptake rate law: its derivative with respect to the time t, at fixed z, is ks·cz·(qs − qz). -/
theorem bound_amount_satisfies_uptake_rate_law (z t ev us ks qs cs tl wd cz qz : ℝ) (hz : 0 < z) (ht : 0 < t) (hev : 0 < ev)
    (hus : 0 < us) (hks : 0 < ks) (hqs : 0 < qs) (hcs : 0 < cs) (hne : wd ≠ 0)
    (hne1 : exp (ks * cs * (t - ev * z / us)) + exp (ks * qs * z / us) - 1 ≠ 0)
    (etl : tl = t - ev * z / us) (ewd : wd = exp (ks * cs * tl) + exp (ks * qs * z / us) - 1)
    (ecz : cz = cs * exp (ks * cs * tl) / wd) (eqz : qz = qs * (exp (ks * cs * tl) - 1) / wd) :
    deriv (fun t ↦ qs * (exp (ks * cs * (t - ev * z / us)) - 1) / (exp (ks * cs * (t - ev * z / us)) + exp (ks * qs * z / us) - 1)) t = ks * cz * (qs - qz) := by
  subst eqz ecz ewd etl
  have hder : HasDerivAt (fun t ↦ qs * (exp (ks * cs * (t - ev * z / us)) - 1) / (exp (ks * cs * (t - ev * z / us)) + exp (ks * qs * z / us) - 1)) _ t :=
    (((((hasDerivAt_id' _).sub_const (ev * z / us)).const_mul (ks * cs)).exp.sub_const 1).const_mul qs).fun_div (((((hasDerivAt_id' _).sub_const (ev * z / us)).const_mul (ks * cs)).exp.add_const (exp (ks * qs * z / us))).sub_const 1) hne1
  rw [hder.deriv]
  grind

end BohartAdamsSolutionForBoronTrichloride
